import Mathlib

/-!
# Matching a low-resistance plasma load with an L-network

A generator with internal resistance r0 drives a plasma, treated as a linear impedance with resistance a, in steady state at one frequency. The matching network has a reactance in series with the load and a susceptance across the generator terminals, both lossless unless stated otherwise. A match means input impedance r0; this requires the series branch's squared impedance magnitude to equal its resistance times r0. The reflected fraction is one minus the delivered share of the available power.

In the circle identity, x is the total series reactance, load plus matching element. In the lossy-coil identity, x is the load reactance alone, rr the coil's resistance and ql its quality factor, so its reactance is ql·rr. The changes in load resistance and reactance after matching are dr and dx. The theorems are algebraic identities; the circuit expressions in them are taken as given.
-/

open Real

namespace MatchingALowResistancePlasmaLoad

/-- With a series element alone and zero total series reactance, the reflected fraction 1 − 4·a·r0/(a + r0)² equals ((r0 − a)/(r0 + a))². -/
theorem reflected_fraction_with_reactance_cancelled (a r0 : ℝ) (ha : 0 < a) (hr0 : 0 < r0) (hne : (a + r0) ^ 2 + 0 ^ 2 ≠ 0) :
    1 - 4 * a * r0 / ((a + r0) ^ 2 + 0 ^ 2) = ((r0 - a) / (r0 + a)) ^ 2 := by
  field_simp
  ring

/-- Completing the square gives a² + x² − a·r0 = (a − r0/2)² + x² − (r0/2)². The conductance condition a² + x² = a·r0 is thus the circle of radius r0/2 centred at (r0/2, 0) in the resistance–reactance plane. -/
theorem conductance_condition_as_circle (a x r0 : ℝ) (ha : 0 < a) (hr0 : 0 < r0) :
    (a - r0 / 2) ^ 2 + x ^ 2 - (r0 / 2) ^ 2 = a ^ 2 + x ^ 2 - a * r0 := by
  ring

/-- When the load resistance rises by dr > 0 and its reactance changes by dx, with the network held at its matched setting, the reflected fraction 1 − 4a(a + dr)/((2a + dr)² + dx²) equals (dr² + dx²)/((2a + dr)² + dx²). -/
theorem reflected_fraction_after_load_drift (a dx dr : ℝ) (ha : 0 < a) (hdr : 0 < dr) (hne : (2 * a + dr) ^ 2 + dx ^ 2 ≠ 0) :
    1 - 4 * a * (a + dr) / ((2 * a + dr) ^ 2 + dx ^ 2) = (dr ^ 2 + dx ^ 2) / ((2 * a + dr) ^ 2 + dx ^ 2) := by
  field_simp
  ring

/-- For a lossy coil, the difference between the two sides of the conductance condition (a + rr)² + (x + ql·rr)² = (a + rr)·r0 equals a quadratic in the coil resistance rr, namely (1 + ql²)·rr² − (r0 − 2a − 2·ql·x)·rr + x² − a(r0 − a). -/
theorem lossy_coil_condition_quadratic_in_coil_resistance (a ql rr x r0 : ℝ) (ha : 0 < a) (hql : 0 < ql) (hrr : 0 < rr) (hr0 : 0 < r0) :
    (a + rr) ^ 2 + (x + ql * rr) ^ 2 - (a + rr) * r0 = (1 + ql ^ 2) * rr ^ 2 - (r0 - 2 * a - 2 * ql * x) * rr + x ^ 2 - a * (r0 - a) := by
  ring

end MatchingALowResistancePlasmaLoad
